import Mathlib

/-!
# Unbonded length of two stuck capacitor pillars: free-tip shape versus S-shape

Two identical elastic pillars (Euler–Bernoulli beams), each of height LL and bending stiffness B = EI, clamped a gap gg apart, bend symmetrically and stick in parallel contact above height a. Each deflects by y(x) at height x; contact means y = dl = gg/2. Below a, y is a cubic with y(0) = y′(0) = 0, y(a) = dl and edge slope th = y′(a); z = x/a. One pillar's bending energy is (B/2)∫₀ᵃ(y″)²dx. The pair's energy is twice this minus ww·(LL − a), where ww is the adhesion energy per contact length. A wrong attempt takes y″(a) = 0 (free-tip shape), leaving a kink at the edge; ell is a short length over which that slope would turn to zero. The correct condition y′(a) = 0 gives an S-shape. ss is the equilibrium unbonded length in the calculation concerned.
-/

open Real

namespace UnbondedLengthOfTwoStuckCapacitor

/-- The free-tip shape dl·(3z² − z³)/2 of the wrong attempt equals the contact deflection dl at the edge x = a. -/
theorem free_tip_shape_reaches_contact_at_edge (a dl : ℝ) (ha : 0 < a) (hdl : 0 < dl) :
    dl * (3 * (a / a) ^ 2 - (a / a) ^ 3) / 2 = dl := by
  field_simp
  ring

/-- The free-tip shape has the slope 3·gg/(4a) at the contact edge x = a. -/
theorem free_tip_shape_slope_at_edge (a gg : ℝ) (ha : 0 < a) (hgg : 0 < gg) :
    deriv (fun x ↦ gg / 2 * (3 * (x / a) ^ 2 - (x / a) ^ 3) / 2) a = 3 * gg / (4 * a) := by
  have hder : HasDerivAt (fun x ↦ gg / 2 * (3 * (x / a) ^ 2 - (x / a) ^ 3) / 2) _ a :=
    ((((((hasDerivAt_id' _).div_const a).fun_pow 2).const_mul 3).fun_sub (((hasDerivAt_id' _).div_const a).fun_pow 3)).const_mul (gg / 2)).div_const 2
  rw [hder.deriv]
  field_simp
  ring

/-- For the free-tip edge slope θ = 3·dl/(2a), the expression B·θ²/(2·ell), which is the lower bound on the energy of turning to zero slope, equals 3a/(4·ell) times the free-tip bending energy 3B·dl²/(2a³). -/
theorem turn_energy_bound_as_multiple_of_free_tip_energy (a dl B ell : ℝ) (ha : 0 < a) (hdl : 0 < dl) (hB : 0 < B) (hell : 0 < ell) :
    B * (3 * dl / (2 * a)) ^ 2 / (2 * ell) = 3 * a / (4 * ell) * 3 * B * dl ^ 2 / (2 * a ^ 3) := by
  field_simp
  ring

/-- For a turn confined to ell = a/10, the factor 3a/(4·ell) equals 15/2. -/
theorem turn_energy_factor_for_tenth_of_open_length (a : ℝ) (ha : 0 < a) :
    3 * a / (4 * (a / 10)) = 15 / 2 := by
  field_simp
  ring

/-- The cubic dl·(3z² − 2z³) + a·th·(z³ − z²) equals dl at the edge x = a for every positive edge slope th. -/
theorem general_cubic_reaches_contact_at_edge (a dl th : ℝ) (ha : 0 < a) (hdl : 0 < dl) (hth : 0 < th) :
    dl * (3 * (a / a) ^ 2 - 2 * (a / a) ^ 3) + a * th * ((a / a) ^ 3 - (a / a) ^ 2) = dl := by
  field_simp
  ring

/-- For a positive edge slope th, one pillar's bending energy 2B·(3dl² − 3dl·a·th + a²·th²)/a³ equals the free-tip energy 3B·dl²/(2a³) plus the term (2B/a)·(th − 3dl/(2a))². -/
theorem bending_energy_completed_square_in_edge_slope (a dl B th : ℝ) (ha : 0 < a) (hdl : 0 < dl) (hB : 0 < B) (hth : 0 < th) :
    2 * B * (3 * dl ^ 2 - 3 * dl * a * th + a ^ 2 * th ^ 2) / a ^ 3 = 3 * B * dl ^ 2 / (2 * a ^ 3) + 2 * B * (th - 3 * dl / (2 * a)) ^ 2 / a := by
  field_simp
  ring

/-- The term (2B/a)·(3dl/(2a))², the bending energy per pillar that the wrong attempt omits when the edge slope is zero, equals 9B·dl²/(2a³). -/
theorem bending_energy_omitted_by_free_tip_shape (a dl B : ℝ) (ha : 0 < a) (hdl : 0 < dl) (hB : 0 < B) :
    2 * B * (3 * dl / (2 * a)) ^ 2 / a = 9 * B * dl ^ 2 / (2 * a ^ 3) := by
  ring

/-- At scaled height z > 0, the local gap gg − 2y for the S-shape y = (gg/2)·(3z² − 2z³) factors as gg·(1 − z)²·(1 + 2z). -/
theorem s_shape_local_gap_factorization (gg z : ℝ) (hgg : 0 < gg) (hz : 0 < z) :
    gg - 2 * (gg / 2) * (3 * z ^ 2 - 2 * z ^ 3) = gg * (1 - z) ^ 2 * (1 + 2 * z) := by
  ring

/-- For the S-shape, the square of the edge moment, of magnitude 3B·gg/a², divided by B equals the peeling force: minus the derivative of the pair's bending energy 3B·gg²/a³ with respect to a. -/
theorem peeling_force_eq_edge_moment_sq_div_stiffness (a gg B : ℝ) (ha : 0 < a) (hgg : 0 < gg) (hB : 0 < B) :
    (3 * B * gg / a ^ 2) ^ 2 / B = -deriv (fun a ↦ 3 * B * gg ^ 2 / a ^ 3) a := by
  have hder : HasDerivAt (fun a ↦ 3 * B * gg ^ 2 / a ^ 3) _ a :=
    (hasDerivAt_const _ (3 * B * gg ^ 2)).fun_div ((hasDerivAt_id' _).fun_pow 3) (by positivity)
  rw [hder.deriv]
  field_simp
  ring

/-- With B eliminated through the equilibrium relation ss⁴ = 9B·gg²/ww, the pair's energy for the S-shape, 3B·gg²/ss³ − ww·(LL − ss), equals ww·(4ss/3 − LL). -/
theorem s_shape_pair_energy_at_equilibrium (gg ww LL ss : ℝ) (hgg : 0 < gg) (hww : 0 < ww) (hLL : 0 < LL) (hss : 0 < ss) :
    3 * (ww * ss ^ 4 / (9 * gg ^ 2)) * gg ^ 2 / ss ^ 3 - ww * (LL - ss) = ww * (4 * ss / 3 - LL) := by
  field_simp
  ring

/-- With B eliminated through the wrong attempt's relation ss⁴ = 9B·gg²/(4ww), that attempt's pair energy 3B·gg²/(4ss³) − ww·(LL − ss) also equals ww·(4ss/3 − LL), with ss now its own unbonded length. -/
theorem free_tip_pair_energy_at_its_own_equilibrium (gg ww LL ss : ℝ) (hgg : 0 < gg) (hww : 0 < ww) (hLL : 0 < LL) (hss : 0 < ss) :
    3 * (4 * ww * ss ^ 4 / (9 * gg ^ 2)) * gg ^ 2 / (4 * ss ^ 3) - ww * (LL - ss) = ww * (4 * ss / 3 - LL) := by
  field_simp
  ring

/-- The S-shape has the slope 3·gg/(4a) halfway up the open part, at x = a/2. -/
theorem s_shape_slope_at_midpoint (a gg : ℝ) (ha : 0 < a) (hgg : 0 < gg) :
    deriv (fun x ↦ gg / 2 * (3 * (x / a) ^ 2 - 2 * (x / a) ^ 3)) (a / 2) = 3 * gg / (4 * a) := by
  have hder : HasDerivAt (fun x ↦ gg / 2 * (3 * (x / a) ^ 2 - 2 * (x / a) ^ 3)) _ (a / 2) :=
    (((((hasDerivAt_id' _).div_const a).fun_pow 2).const_mul 3).fun_sub ((((hasDerivAt_id' _).div_const a).fun_pow 3).const_mul 2)).const_mul (gg / 2)
  rw [hder.deriv]
  field_simp
  ring

end UnbondedLengthOfTwoStuckCapacitor
